import Mathlib

/-!
# Temple's bound: two-level moments and the mean energy of a two-electron trial function

Temple's lower bound on the ground-state energy is e−σ²/Δ, where e and σ² are a trial state's energy mean and variance, Δ = L−e > 0, and L is at most the bottom of the remaining spectrum.

In the two-level theorems, z is e (assumed positive), sg is σ, dl is Δ, and pa, pb are the lower and upper levels' weights.

In the others, z is the nuclear charge Z of a nonrelativistic two-electron ion with fixed nucleus and Hamiltonian H (atomic units), cc is c in the singlet trial function ψ ∝ exp(−Z(r₁+r₂)+cu), eZ is e, and L = −5Z²/8. Here r₁, r₂ are the electron–nucleus distances and u is the electron–electron distance.

Taken as given are the local energy Hψ/ψ = −Z²−c²+Zcg+(1−2c)/u, with g a geometric factor, and the averages ⟨g⟩ = 2(5−λ)/D and ⟨1/u⟩ = Z(1−λ)(5−4λ+λ²)/D, where λ = c/Z and D = 8−5λ+λ².
-/

open Real

namespace TempleSBoundTwoLevelMoments

/-- Two levels at e − σ²/Δ and e + Δ, with weights Δ²/(Δ² + σ²) and σ²/(Δ² + σ²) respectively, have mean e. Here e, σ and Δ are positive. -/
theorem two_level_mean_energy (z sg dl pa pb : ℝ) (hz : 0 < z) (hsg : 0 < sg) (hdl : 0 < dl)
    (epa : pa = dl ^ 2 / (dl ^ 2 + sg ^ 2)) (epb : pb = sg ^ 2 / (dl ^ 2 + sg ^ 2)) :
    pa * (z - sg ^ 2 / dl) + pb * (z + dl) = z := by
  subst epb epa
  field_simp
  ring

/-- Two levels lying σ²/Δ below and Δ above e, with weights Δ²/(Δ² + σ²) and σ²/(Δ² + σ²) respectively, have mean squared deviation σ² from e. -/
theorem two_level_energy_variance (sg dl pa pb : ℝ) (hsg : 0 < sg) (hdl : 0 < dl) (epa : pa = dl ^ 2 / (dl ^ 2 + sg ^ 2))
    (epb : pb = sg ^ 2 / (dl ^ 2 + sg ^ 2)) :
    pa * (sg ^ 2 / dl) ^ 2 + pb * dl ^ 2 = sg ^ 2 := by
  subst epb epa
  field_simp
  ring

/-- For positive Z and c, inserting the given averages into −Z² − c² + Zc⟨g⟩ + (1 − 2c)⟨1/u⟩ yields the mean energy e = −Z² + c² − c + Z(5 − λ)/D. -/
theorem trial_mean_energy_from_averages (z cc eZ : ℝ) (hz : 0 < z) (hcc : 0 < cc) (hne : 8 - 5 * (cc / z) + (cc / z) ^ 2 ≠ 0)
    (eeZ : eZ = (-z ^ 2) + cc ^ 2 - cc + z * (5 - cc / z) / (8 - 5 * (cc / z) + (cc / z) ^ 2)) :
    (-z ^ 2) - cc ^ 2 + z * cc * (2 * (5 - cc / z) / (8 - 5 * (cc / z) + (cc / z) ^ 2)) + (1 - 2 * cc) * z * ((1 - cc / z) * (5 - 4 * (cc / z) + (cc / z) ^ 2) / (8 - 5 * (cc / z) + (cc / z) ^ 2)) = eZ := by
  subst eeZ
  grind

/-- At c = 0, the formula for the mean energy reduces to e = −Z² + 5Z/8. -/
theorem uncorrelated_mean_energy (z : ℝ) (hz : 0 < z) (hne : 8 - 5 * (0 / z) + (0 / z) ^ 2 ≠ 0) :
    (-z ^ 2) + 0 ^ 2 - 0 + z * (5 - 0 / z) / (8 - 5 * (0 / z) + (0 / z) ^ 2) = (-z ^ 2) + 5 * z / 8 := by
  ring

/-- At c = 0 and with L = −5Z²/8, the difference Δ = L − e equals Z(3Z − 5)/8. -/
theorem uncorrelated_temple_gap (z : ℝ) (hz : 0 < z) (hne : 8 - 5 * (0 / z) + (0 / z) ^ 2 ≠ 0) :
    (-5) * z ^ 2 / 8 - ((-z ^ 2) + 0 ^ 2 - 0 + z * (5 - 0 / z) / (8 - 5 * (0 / z) + (0 / z) ^ 2)) = z * (3 * z - 5) / 8 := by
  ring

end TempleSBoundTwoLevelMoments
